import Mathlib

/-!
# Relieved radial strain around a circular hole in a stressed membrane

A circular through-hole of radius a is milled in an infinite, flat, isotropic, linearly elastic membrane in plane stress. The stress before milling is uniform, with principal values s1 and s2. Y is Young's modulus and v is Poisson's ratio, both taken positive. A point lies at distance r from the hole centre, at angle th from the s1 axis. Tension and extension are positive, and "relieved" means after milling minus before.

The relieved radial displacement is taken as a sum of three modes,
u = (a/Y)·{−(1+v)·A·a/r + [4B·a/r + 2(1+v)·C·a³/r³]·cos(2·th)},
with amplitudes A = −(s1+s2)/2, B = (s1−s2)/2 and C = −(s1−s2)/4 fixed by a traction-free rim. The symbol gen stands for the general formula for the relieved radial strain,
gen = −(1+v)/(2Y)·{(s1+s2)·a²/r² + (s1−s2)·cos(2·th)·[4a²/((1+v)·r²) − 3a⁴/r⁴]}.
-/

open Real

namespace RelievedRadialStrainAroundACircular

/-- At a fixed angle, the derivative of the three-mode radial displacement with respect to the distance r equals the general formula for the relieved radial strain. -/
theorem radial_displacement_deriv_eq_relieved_strain (r a v Y th s1 s2 gen : ℝ) (hr : 0 < r) (ha : 0 < a) (hv : 0 < v) (hY : 0 < Y)
    (egen : gen = (-(1 + v)) / (2 * Y) * ((s1 + s2) * a ^ 2 / r ^ 2 + (s1 - s2) * cos (2 * th) * (4 * a ^ 2 / r ^ 2 / (1 + v) - 3 * a ^ 4 / r ^ 4))) :
    deriv (fun r ↦ a / Y * ((-(1 + v)) * ((-(s1 + s2)) / 2) * a / r + (4 * ((s1 - s2) / 2) * a / r + 2 * (1 + v) * ((-(s1 - s2)) / 4) * a ^ 3 / r ^ 3) * cos (2 * th))) r = gen := by
  subst egen
  have hder : HasDerivAt (fun r ↦ a / Y * ((-(1 + v)) * ((-(s1 + s2)) / 2) * a / r + (4 * ((s1 - s2) / 2) * a / r + 2 * (1 + v) * ((-(s1 - s2)) / 4) * a ^ 3 / r ^ 3) * cos (2 * th))) _ r :=
    (((hasDerivAt_const _ ((-(1 + v)) * ((-(s1 + s2)) / 2) * a)).fun_div (hasDerivAt_id' _) (by positivity)).fun_add ((((hasDerivAt_const _ (4 * ((s1 - s2) / 2) * a)).fun_div (hasDerivAt_id' _) (by positivity)).fun_add ((hasDerivAt_const _ (2 * (1 + v) * ((-(s1 - s2)) / 4) * a ^ 3)).fun_div ((hasDerivAt_id' _).fun_pow 3) (by positivity))).mul_const (cos (2 * th)))).const_mul (a / Y)
  rw [hder.deriv]
  field_simp
  ring

/-- At the rim of the hole, r = a, the general formula for the relieved radial strain reduces to [−(1+v)·(s1+s2)/2 − (1−3v)·((s1−s2)/2)·cos(2·th)]/Y. -/
theorem relieved_radial_strain_at_rim (a v Y th s1 s2 : ℝ) (ha : 0 < a) (hv : 0 < v) (hY : 0 < Y) :
    (-(1 + v)) / (2 * Y) * ((s1 + s2) * a ^ 2 / a ^ 2 + (s1 - s2) * cos (2 * th) * (4 * a ^ 2 / a ^ 2 / (1 + v) - 3 * a ^ 4 / a ^ 4)) = ((-(1 + v)) * (s1 + s2) / 2 - (1 - 3 * v) * (s1 - s2) / 2 * cos (2 * th)) / Y := by
  field_simp
  ring

end RelievedRadialStrainAroundACircular
